import Mathlib

/-!
# Total spring energy of a harmonic model of one electron and two nuclei

One electron and two distinguishable nuclei of equal mass move on a line and interact through harmonic springs. Positions are measured from the nuclear centre of mass: the electron is at x and the nuclei are at −y/2 and +y/2, so y is their signed separation. Springs of zero rest length bind the electron to the nucleus at −y/2, with spring constant p, and to the nucleus at +y/2, with spring constant q. A spring with constant w and rest length z joins the nuclei. The parameters p, q, w and z are positive. The total interaction is the sum of the three spring energies. Its curvature in x is κₑ = p + q, its curvature in y is κₙ = w + (p + q)/4, and the coefficient of xy is λ = (p − q)/2.
-/

open Real

namespace TotalSpringEnergyOfAHarmonic

/-- The two electron–nucleus spring energies and the nucleus–nucleus spring energy add up to κₑx²/2 + λxy + κₙy²/2 − wzy plus the constant wz²/2. -/
theorem total_spring_energy_expansion (x y p q w z : ℝ) (hp : 0 < p) (hq : 0 < q) (hw : 0 < w) (hz : 0 < z) :
    p * (x + y / 2) ^ 2 / 2 + q * (x - y / 2) ^ 2 / 2 + w * (y - z) ^ 2 / 2 = (p + q) * x ^ 2 / 2 + (p - q) * x * y / 2 + (w + (p + q) / 4) * y ^ 2 / 2 - w * z * y + w * z ^ 2 / 2 := by
  ring

/-- The determinant κₑκₙ − λ² of the curvature matrix of the total interaction equals (p + q)w + pq. -/
theorem curvature_determinant_in_spring_constants (p q w : ℝ) (hp : 0 < p) (hq : 0 < q) (hw : 0 < w) :
    (p + q) * (w + (p + q) / 4) - (p - q) ^ 2 / 4 = (p + q) * w + p * q := by
  ring

end TotalSpringEnergyOfAHarmonic
